# Inverse-square entropic repulsion of a single lattice step between hard walls

A step confined to L ≥ 1 sites, with kink weight w > 0 and path-graph adjacency matrix A, has a transfer matrix P = I + wA whose largest eigenvalue is M = 1 + 2w cos(π/(L+1)). At temperature T > 0, in energy units, its confinement free energy per row F_L = −T ln(M/(1+2w)) satisfies L² F_L → π²Tw/(1+2w) as L → ∞.

In Lean 4 with Mathlib:

```lean
import Mathlib

open Matrix Filter Topology
open scoped Real

namespace ConfinedStep

noncomputable section

/-- Adjacency matrix of the path of `L` sites: neighbouring sites are connected. -/
def pathAdj (L : ℕ) : Matrix (Fin L) (Fin L) ℝ :=
  Matrix.of fun i j => if (i : ℕ) + 1 = (j : ℕ) ∨ (j : ℕ) + 1 = (i : ℕ) then 1 else 0

/-- Transfer matrix of a step on `L` sites: from row to row it stays (weight 1) or
moves to a neighbouring site (weight `w`). -/
def stepTransfer (L : ℕ) (w : ℝ) : Matrix (Fin L) (Fin L) ℝ := 1 + w • pathAdj L

/-- Standing sine wave number `k` between walls at the positions `0` and `L + 1`. -/
def stepMode (L k : ℕ) : Fin L → ℝ :=
  fun i => Real.sin ((((i : ℕ) + 1 : ℕ) : ℝ) * ((k : ℝ) * π / ((L : ℝ) + 1)))

/-- The number `1 + 2 w cos(π / (L + 1))`. -/
def topEigenvalue (L : ℕ) (w : ℝ) : ℝ := 1 + 2 * w * Real.cos (π / ((L : ℝ) + 1))

/-- Partition function of a confined step after `N` transfers, summed over both end points. -/
def partitionFunction (L : ℕ) (w : ℝ) (N : ℕ) : ℝ :=
  ∑ i, ∑ j, (stepTransfer L w ^ N) i j

/-- Confinement free energy per row at temperature `T`, relative to the weight `1 + 2 w` per row
of an unconfined step; the domain is `L ≥ 1`, `w ≥ 0`. -/
def confinementFreeEnergy (T w : ℝ) (L : ℕ) : ℝ :=
  -T * Real.log (topEigenvalue L w / (1 + 2 * w))

/-- On an amplitude that vanishes at both walls, the path adjacency matrix adds the amplitudes
of the two neighbouring positions. -/
theorem pathAdj_mulVec (L : ℕ) (f : ℕ → ℝ) (h0 : f 0 = 0) (hL : f (L + 1) = 0) (i : Fin L) :
    (pathAdj L *ᵥ fun j : Fin L => f ((j : ℕ) + 1)) i = f i + f ((i : ℕ) + 2) := by
  have s1 : ∀ m, m < L →
      ∑ j ∈ Finset.range L, (if j + 1 = m then f (j + 1) else 0) = f m := by
    intro m hm
    cases m with
    | zero => simp [h0]
    | succ k =>
      rw [Finset.sum_eq_single k]
      · simp
      · intro j _ hj
        exact if_neg (by omega)
      · intro hk
        exact absurd (Finset.mem_range.mpr (by omega)) hk
  have s2 : ∀ m, m < L →
      ∑ j ∈ Finset.range L, (if m + 1 = j then f (j + 1) else 0) = f (m + 2) := by
    intro m hm
    rw [Finset.sum_ite_eq]
    by_cases h : m + 1 < L
    · exact if_pos (Finset.mem_range.mpr h)
    · rw [if_neg (fun h' => h (Finset.mem_range.mp h')), show m + 2 = L + 1 by omega, hL]
  calc (pathAdj L *ᵥ fun j : Fin L => f ((j : ℕ) + 1)) i
      = ∑ j : Fin L, (if (i : ℕ) + 1 = (j : ℕ) ∨ (j : ℕ) + 1 = (i : ℕ) then (1 : ℝ) else 0)
          * f ((j : ℕ) + 1) := rfl
    _ = ∑ j ∈ Finset.range L, (if (i : ℕ) + 1 = j ∨ j + 1 = (i : ℕ) then (1 : ℝ) else 0)
          * f (j + 1) :=
        Fin.sum_univ_eq_sum_range (fun j : ℕ =>
          (if (i : ℕ) + 1 = j ∨ j + 1 = (i : ℕ) then (1 : ℝ) else 0) * f (j + 1)) L
    _ = ∑ j ∈ Finset.range L, ((if j + 1 = (i : ℕ) then f (j + 1) else 0)
          + (if (i : ℕ) + 1 = j then f (j + 1) else 0)) := by
        refine Finset.sum_congr rfl fun j _ => ?_
        by_cases h1 : (i : ℕ) + 1 = j
        · rw [if_pos (Or.inl h1), if_neg (by omega), if_pos h1]; ring
        · by_cases h2 : j + 1 = (i : ℕ)
          · rw [if_pos (Or.inr h2), if_pos h2, if_neg h1]; ring
          · rw [if_neg (not_or.mpr ⟨h1, h2⟩), if_neg h2, if_neg h1]; ring
    _ = f i + f ((i : ℕ) + 2) := by
        rw [Finset.sum_add_distrib, s1 i i.isLt, s2 i i.isLt]

/-- Every standing wave `k` satisfies the eigenvalue equation of the transfer matrix with the
value `1 + 2 w cos(k π / (L + 1))`. -/
theorem stepTransfer_mode (L k : ℕ) (w : ℝ) :
    stepTransfer L w *ᵥ stepMode L k =
      (1 + 2 * w * Real.cos ((k : ℝ) * π / ((L : ℝ) + 1))) • stepMode L k := by
  have trig : ∀ x θ : ℝ, Real.sin (x * θ) + Real.sin ((x + 2) * θ)
      = 2 * Real.cos θ * Real.sin ((x + 1) * θ) := by
    intro x θ
    rw [show x * θ = (x + 1) * θ - θ by ring, show (x + 2) * θ = (x + 1) * θ + θ by ring,
      Real.sin_sub, Real.sin_add]
    ring
  have hwall : Real.sin (((L + 1 : ℕ) : ℝ) * ((k : ℝ) * π / ((L : ℝ) + 1))) = 0 := by
    have h : ((L + 1 : ℕ) : ℝ) * ((k : ℝ) * π / ((L : ℝ) + 1)) = k * π := by
      push_cast
      field_simp
    rw [h, Real.sin_nat_mul_pi]
  ext i
  have h := pathAdj_mulVec L
    (fun n : ℕ => Real.sin ((n : ℝ) * ((k : ℝ) * π / ((L : ℝ) + 1)))) (by simp) hwall i
  have h' : (pathAdj L *ᵥ stepMode L k) i
      = Real.sin (((i : ℕ) : ℝ) * ((k : ℝ) * π / ((L : ℝ) + 1)))
        + Real.sin ((((i : ℕ) : ℝ) + 2) * ((k : ℝ) * π / ((L : ℝ) + 1))) :=
    h.trans (by simp only [Nat.cast_add, Nat.cast_ofNat])
  have hm : stepMode L k i
      = Real.sin ((((i : ℕ) : ℝ) + 1) * ((k : ℝ) * π / ((L : ℝ) + 1))) := by
    simp only [stepMode, Nat.cast_add, Nat.cast_one]
  rw [stepTransfer, Matrix.add_mulVec, Matrix.one_mulVec, Matrix.smul_mulVec]
  simp only [Pi.add_apply, Pi.smul_apply, smul_eq_mul]
  rw [h', hm]
  linear_combination w * trig ((i : ℕ) : ℝ) ((k : ℝ) * π / ((L : ℝ) + 1))

lemma mode_one (L : ℕ) (w : ℝ) :
    stepTransfer L w *ᵥ stepMode L 1 = topEigenvalue L w • stepMode L 1 := by
  have h := stepTransfer_mode L 1 w
  rw [Nat.cast_one, one_mul] at h
  exact h

lemma mode_pos (L : ℕ) (i : Fin L) : 0 < stepMode L 1 i := by
  have hi : (((i : ℕ) + 1 : ℕ) : ℝ) < ((L + 1 : ℕ) : ℝ) :=
    Nat.cast_lt.mpr (Nat.add_lt_add_right i.isLt 1)
  apply Real.sin_pos_of_pos_of_lt_pi
  · positivity
  · rw [← mul_div_assoc, div_lt_iff₀ (by positivity)]
    push_cast at hi ⊢
    nlinarith [mul_lt_mul_of_pos_right hi Real.pi_pos]

lemma transfer_nonneg (L : ℕ) {w : ℝ} (hw : 0 ≤ w) (i j : Fin L) :
    0 ≤ stepTransfer L w i j := by
  simp only [stepTransfer, pathAdj, Matrix.add_apply, Matrix.smul_apply, Matrix.of_apply,
    Matrix.one_apply, smul_eq_mul]
  split_ifs <;> linarith

lemma topEigenvalue_pos {L : ℕ} (hL : 1 ≤ L) {w : ℝ} (hw : 0 ≤ w) : 0 < topEigenvalue L w := by
  have hL' : (1 : ℝ) ≤ L := by exact_mod_cast hL
  have h1 : π / ((L : ℝ) + 1) ≤ π / 2 := by
    rw [div_le_div_iff₀ (by positivity) (by norm_num)]
    nlinarith [Real.pi_pos]
  have h0 : 0 ≤ π / ((L : ℝ) + 1) := by positivity
  have hc : 0 ≤ Real.cos (π / ((L : ℝ) + 1)) :=
    Real.cos_nonneg_of_neg_pi_div_two_le_of_le (by linarith [Real.pi_pos]) h1
  unfold topEigenvalue
  positivity

/-- If a matrix with nonnegative entries has a strictly positive eigenvector with eigenvalue `M`,
then every real eigenvalue is at most `M` in absolute value. -/
theorem abs_eigenvalue_le {n : Type*} [Fintype n] (P : Matrix n n ℝ) (hP : ∀ i j, 0 ≤ P i j)
    {v u : n → ℝ} {M μ : ℝ} (hv : ∀ i, 0 < v i) (hM : P *ᵥ v = M • v)
    (hu : u ≠ 0) (hμ : P *ᵥ u = μ • u) : |μ| ≤ M := by
  obtain ⟨k, hk⟩ := Function.ne_iff.mp hu
  have : Nonempty n := ⟨k⟩
  -- compare at the site where |u| / v is largest
  obtain ⟨i, hi⟩ := Finite.exists_max (fun j => |u j| / v j)
  have hc : 0 < |u i| / v i := lt_of_lt_of_le (div_pos (abs_pos.mpr hk) (hv k)) (hi k)
  have hle : ∀ j, |u j| ≤ |u i| / v i * v j := fun j => (div_le_iff₀ (hv j)).mp (hi j)
  have hui : |u i| / v i * v i = |u i| := div_mul_cancel₀ _ (hv i).ne'
  have e1 : ∑ j, P i j * u j = μ * u i := congrFun hμ i
  have e2 : ∑ j, P i j * v j = M * v i := congrFun hM i
  have key : |μ| * |u i| ≤ M * |u i| := by
    calc |μ| * |u i| = |∑ j, P i j * u j| := by rw [e1, abs_mul]
      _ ≤ ∑ j, |P i j * u j| := Finset.abs_sum_le_sum_abs _ _
      _ ≤ ∑ j, |u i| / v i * (P i j * v j) := by
          refine Finset.sum_le_sum fun j _ => ?_
          rw [abs_mul, abs_of_nonneg (hP i j)]
          calc P i j * |u j| ≤ P i j * (|u i| / v i * v j) :=
                mul_le_mul_of_nonneg_left (hle j) (hP i j)
            _ = |u i| / v i * (P i j * v j) := by ring
      _ = M * (|u i| / v i * v i) := by rw [← Finset.mul_sum, e2]; ring
      _ = M * |u i| := by rw [hui]
  exact le_of_mul_le_mul_right key (hui ▸ mul_pos hc (hv i))

/-- For `L ≥ 1` and `w ≥ 0` the largest eigenvalue of the transfer matrix is
`1 + 2 w cos(π / (L + 1))`. -/
theorem isGreatest_topEigenvalue {L : ℕ} (hL : 1 ≤ L) {w : ℝ} (hw : 0 ≤ w) :
    IsGreatest {μ : ℝ | ∃ u : Fin L → ℝ, u ≠ 0 ∧ stepTransfer L w *ᵥ u = μ • u}
      (topEigenvalue L w) := by
  constructor
  · exact ⟨stepMode L 1, fun h => (mode_pos L ⟨0, hL⟩).ne' (congrFun h ⟨0, hL⟩), mode_one L w⟩
  · rintro μ ⟨u, hu, hμ⟩
    exact (le_abs_self μ).trans
      (abs_eigenvalue_le _ (transfer_nonneg L hw) (mode_pos L) (mode_one L w) hu hμ)

/-- For `L ≥ 1` and `w ≥ 0` the partition function lies between two positive multiples of the
`N`-th power of `1 + 2 w cos(π / (L + 1))`, with factors independent of `N`. -/
theorem partitionFunction_bounds {L : ℕ} (hL : 1 ≤ L) {w : ℝ} (hw : 0 ≤ w) :
    ∃ a b : ℝ, 0 < a ∧ 0 < b ∧ ∀ N : ℕ, a * topEigenvalue L w ^ N ≤ partitionFunction L w N ∧
      partitionFunction L w N ≤ b * topEigenvalue L w ^ N := by
  have : Nonempty (Fin L) := ⟨⟨0, hL⟩⟩
  obtain ⟨m, hm⟩ := Finite.exists_min (stepMode L 1)
  have hm0 := mode_pos L m
  have hS : 0 < ∑ i, stepMode L 1 i :=
    Finset.sum_pos (fun i _ => mode_pos L i) Finset.univ_nonempty
  refine ⟨_, (∑ i, stepMode L 1 i) / stepMode L 1 m, hS, div_pos hS hm0, fun N => ?_⟩
  have hpos : ∀ i j, 0 ≤ (stepTransfer L w ^ N) i j := by
    induction N with
    | zero =>
      intro i j
      rw [pow_zero, Matrix.one_apply]
      split_ifs <;> norm_num
    | succ N ih =>
      intro i j
      rw [pow_succ, Matrix.mul_apply]
      exact Finset.sum_nonneg fun k _ => mul_nonneg (ih i k) (transfer_nonneg L hw k j)
  have hpow : (stepTransfer L w ^ N) *ᵥ stepMode L 1
      = topEigenvalue L w ^ N • stepMode L 1 := by
    clear hpos
    induction N with
    | zero => rw [pow_zero, pow_zero, Matrix.one_mulVec, one_smul]
    | succ N ih =>
      rw [pow_succ, ← Matrix.mulVec_mulVec, mode_one, Matrix.mulVec_smul, ih, smul_smul,
        ← pow_succ']
  have hsum : ∑ i, ∑ j, (stepTransfer L w ^ N) i j * stepMode L 1 j
      = (∑ i, stepMode L 1 i) * topEigenvalue L w ^ N := by
    rw [Finset.sum_mul]
    refine Finset.sum_congr rfl fun i _ => ?_
    exact (congrFun hpow i).trans (mul_comm _ _)
  constructor
  · rw [← hsum]
    exact Finset.sum_le_sum fun i _ => Finset.sum_le_sum fun j _ =>
      mul_le_of_le_one_right (hpos i j) (Real.sin_le_one _)
  · rw [div_mul_eq_mul_div, le_div_iff₀ hm0, ← hsum, partitionFunction, Finset.sum_mul]
    refine Finset.sum_le_sum fun i _ => ?_
    rw [Finset.sum_mul]
    exact Finset.sum_le_sum fun j _ => mul_le_mul_of_nonneg_left (hm j) (hpos i j)

/-- For `L ≥ 1` and `w ≥ 0` the free energy per row of a long confined step, relative to the
weight `1 + 2 w` per row, converges to the confinement free energy. -/
theorem freeEnergy_per_row {L : ℕ} (hL : 1 ≤ L) (T : ℝ) {w : ℝ} (hw : 0 ≤ w) :
    Tendsto (fun N : ℕ => -T * Real.log (partitionFunction L w N / (1 + 2 * w) ^ N) / (N : ℝ))
      atTop (𝓝 (confinementFreeEnergy T w L)) := by
  obtain ⟨a, b, ha, hb, hab⟩ := partitionFunction_bounds hL hw
  have hM := topEigenvalue_pos hL hw
  have hW : 0 < 1 + 2 * w := by linarith
  have hZ : ∀ N, 0 < partitionFunction L w N := fun N =>
    lt_of_lt_of_le (mul_pos ha (pow_pos hM N)) (hab N).1
  have hlog : ∀ c : ℝ, 0 < c → ∀ N : ℕ, Real.log (c * topEigenvalue L w ^ N)
      = Real.log c + N * Real.log (topEigenvalue L w) := fun c hc N => by
    rw [Real.log_mul hc.ne' (pow_pos hM N).ne', Real.log_pow]
  -- the correction to exponential growth is bounded, hence negligible per row
  have h0 : Tendsto (fun N : ℕ => (Real.log (partitionFunction L w N)
      - N * Real.log (topEigenvalue L w)) / (N : ℝ)) atTop (𝓝 0) := by
    refine tendsto_of_tendsto_of_tendsto_of_le_of_le
      (tendsto_const_div_atTop_nhds_zero_nat (Real.log a))
      (tendsto_const_div_atTop_nhds_zero_nat (Real.log b)) (fun N => ?_) (fun N => ?_)
    · have h := Real.log_le_log (mul_pos ha (pow_pos hM N)) (hab N).1
      rw [hlog a ha] at h
      exact div_le_div_of_nonneg_right (by linarith) (Nat.cast_nonneg N)
    · have h := Real.log_le_log (hZ N) (hab N).2
      rw [hlog b hb] at h
      exact div_le_div_of_nonneg_right (by linarith) (Nat.cast_nonneg N)
  have h1 := (h0.const_mul (-T)).const_add (confinementFreeEnergy T w L)
  rw [mul_zero, add_zero] at h1
  refine h1.congr' ?_
  filter_upwards [eventually_gt_atTop 0] with N hN
  have hq : (N : ℝ) * (N : ℝ)⁻¹ = 1 := mul_inv_cancel₀ (Nat.cast_ne_zero.mpr hN.ne')
  rw [confinementFreeEnergy, Real.log_div hM.ne' hW.ne',
    Real.log_div (hZ N).ne' (pow_pos hW N).ne', Real.log_pow]
  linear_combination
    T * (Real.log (topEigenvalue L w) - Real.log (1 + 2 * w)) * hq

/-- For real `T` and `w ≥ 0` the confinement free energy times `L ^ 2` tends to
`π ^ 2 T w / (1 + 2 w)` as the channel becomes wide. -/
theorem inverse_square_repulsion (T : ℝ) {w : ℝ} (hw : 0 ≤ w) :
    Tendsto (fun L : ℕ => (L : ℝ) ^ 2 * confinementFreeEnergy T w L) atTop
      (𝓝 (π ^ 2 * T * w / (1 + 2 * w))) := by
  have hW : 0 < 1 + 2 * w := by linarith
  obtain ⟨y, hy⟩ : ∃ y : ℕ → ℝ, ∀ L : ℕ, y L = π / 2 * (1 / ((L : ℝ) + 1)) :=
    ⟨_, fun _ => rfl⟩
  have h1 := tendsto_one_div_add_atTop_nhds_zero_nat (𝕜 := ℝ)
  have hy0 : Tendsto y atTop (𝓝 0) := by
    have h := h1.const_mul (π / 2)
    rw [mul_zero] at h
    exact h.congr fun L => (hy L).symm
  -- L sin(π / (2 (L + 1))) tends to π / 2
  have hLs : Tendsto (fun L : ℕ => (L : ℝ) * Real.sin (y L)) atTop (𝓝 (π / 2)) := by
    have hs := (Real.continuous_sinc.tendsto 0).comp hy0
    rw [Real.sinc_zero] at hs
    have h2 := ((h1.const_sub 1).const_mul (π / 2)).mul hs
    rw [show π / 2 * (1 - 0) * 1 = π / 2 by ring] at h2
    refine h2.congr fun L => ?_
    show π / 2 * (1 - 1 / ((L : ℝ) + 1)) * Real.sinc (y L) = L * Real.sin (y L)
    have hyn : y L ≠ 0 := by rw [hy]; positivity
    have hq : ((L : ℝ) + 1) * (1 / ((L : ℝ) + 1)) = 1 := mul_one_div_cancel (by positivity)
    have h3 : π / 2 * (1 - 1 / ((L : ℝ) + 1)) = L * y L := by
      rw [hy]
      linear_combination (-(π / 2)) * hq
    rw [h3, Real.sinc_of_ne_zero hyn]
    field_simp
  obtain ⟨r, hr⟩ : ∃ r : ℕ → ℝ, ∀ L, r L = topEigenvalue L w / (1 + 2 * w) :=
    ⟨_, fun _ => rfl⟩
  have hrs : ∀ L, r L = 1 - 4 * w / (1 + 2 * w) * Real.sin (y L) ^ 2 := by
    intro L
    have hc : Real.cos (π / ((L : ℝ) + 1)) = 1 - 2 * Real.sin (y L) ^ 2 := by
      rw [show π / ((L : ℝ) + 1) = 2 * y L by rw [hy]; ring, Real.cos_two_mul, Real.cos_sq']
      ring
    have h : 4 * w / (1 + 2 * w) * (1 + 2 * w) = 4 * w := div_mul_cancel₀ _ hW.ne'
    rw [hr, topEigenvalue, hc, div_eq_iff hW.ne']
    linear_combination Real.sin (y L) ^ 2 * h
  have hr1 : Tendsto r atTop (𝓝 1) := by
    have hs := (Real.continuous_sin.tendsto 0).comp hy0
    rw [Real.sin_zero] at hs
    have h := ((hs.pow 2).const_mul (4 * w / (1 + 2 * w))).const_sub 1
    rw [show 1 - 4 * w / (1 + 2 * w) * (0 : ℝ) ^ 2 = 1 by ring] at h
    exact h.congr fun L => (hrs L).symm
  have hA : Tendsto (fun L : ℕ => (L : ℝ) ^ 2 * (1 - r L)) atTop
      (𝓝 (π ^ 2 * w / (1 + 2 * w))) := by
    have h := (hLs.pow 2).const_mul (4 * w / (1 + 2 * w))
    rw [show 4 * w / (1 + 2 * w) * (π / 2) ^ 2 = π ^ 2 * w / (1 + 2 * w) by ring] at h
    refine h.congr fun L => ?_
    rw [hrs]
    ring
  have hB := hA.div hr1 one_ne_zero
  rw [div_one] at hB
  have hpos : ∀ᶠ L in atTop, 0 < r L := hr1.eventually (lt_mem_nhds one_pos)
  -- squeeze with 1 - r ≤ -log r ≤ (1 - r) / r
  have hG : Tendsto (fun L : ℕ => (L : ℝ) ^ 2 * (-Real.log (r L))) atTop
      (𝓝 (π ^ 2 * w / (1 + 2 * w))) := by
    refine tendsto_of_tendsto_of_tendsto_of_le_of_le' hA hB ?_ ?_
    · filter_upwards [hpos] with L hL
      exact mul_le_mul_of_nonneg_left
        (by linarith [Real.log_le_sub_one_of_pos hL]) (sq_nonneg _)
    · filter_upwards [hpos] with L hL
      have h := Real.log_le_sub_one_of_pos (inv_pos.mpr hL)
      rw [Real.log_inv] at h
      have e : (L : ℝ) ^ 2 * (1 - r L) / r L = (L : ℝ) ^ 2 * ((r L)⁻¹ - 1) := by
        have hq : r L * (r L)⁻¹ = 1 := mul_inv_cancel₀ hL.ne'
        linear_combination (-(L : ℝ) ^ 2) * hq
      exact (mul_le_mul_of_nonneg_left h (sq_nonneg _)).trans_eq e.symm
  have hF := hG.const_mul T
  rw [show T * (π ^ 2 * w / (1 + 2 * w)) = π ^ 2 * T * w / (1 + 2 * w) by ring] at hF
  refine hF.congr fun L => ?_
  rw [confinementFreeEnergy, ← hr]
  ring

/-- For `T > 0` and `w > 0` the confinement free energy strictly decreases when a channel of
`L ≥ 1` sites is widened. -/
theorem freeEnergy_decreases {T w : ℝ} (hT : 0 < T) (hw : 0 < w) {L L' : ℕ} (hL : 1 ≤ L)
    (hLL : L < L') : confinementFreeEnergy T w L' < confinementFreeEnergy T w L := by
  have hW : 0 < 1 + 2 * w := by linarith
  have hlt : (L : ℝ) < L' := by exact_mod_cast hLL
  have hang : π / ((L' : ℝ) + 1) < π / ((L : ℝ) + 1) := by
    rw [div_lt_div_iff₀ (by positivity) (by positivity)]
    nlinarith [Real.pi_pos]
  have hpi : π / ((L : ℝ) + 1) ≤ π :=
    div_le_self Real.pi_pos.le (by linarith [Nat.cast_nonneg (α := ℝ) L])
  have hcos := Real.cos_lt_cos_of_nonneg_of_le_pi (by positivity) hpi hang
  have hM : topEigenvalue L w < topEigenvalue L' w := by
    unfold topEigenvalue
    nlinarith [mul_lt_mul_of_pos_left hcos hw]
  have hlog := Real.log_lt_log (div_pos (topEigenvalue_pos hL hw.le) hW)
    (div_lt_div_of_pos_right hM hW)
  unfold confinementFreeEnergy
  nlinarith [mul_lt_mul_of_pos_left hlog hT]

end

end ConfinedStep
```

```lean
#print axioms ConfinedStep.isGreatest_topEigenvalue
#print axioms ConfinedStep.freeEnergy_per_row
#print axioms ConfinedStep.inverse_square_repulsion
#print axioms ConfinedStep.freeEnergy_decreases
```

```
'ConfinedStep.isGreatest_topEigenvalue' depends on axioms: [propext, Classical.choice, Quot.sound]
'ConfinedStep.freeEnergy_per_row' depends on axioms: [propext, Classical.choice, Quot.sound]
'ConfinedStep.inverse_square_repulsion' depends on axioms: [propext, Classical.choice, Quot.sound]
'ConfinedStep.freeEnergy_decreases' depends on axioms: [propext, Classical.choice, Quot.sound]
```

From one row to the next the step stays put with weight 1 or moves to a neighbouring site with weight w, the Boltzmann factor of a kink. T is in energy units. The theorems treat T and w as separate parameters; for a kink of energy ε, w = exp(−ε/T). `Fin L` numbers the sites i = 0, …, L−1; site i lies at position i+1, between walls at 0 and L+1. `partitionFunction` is Z_N, the sum of all entries of P^N, so both ends of the step are free. The reference weight 1+2w is the sum of the weights of the three moves open to an unconfined step.

Put θ = π/(L+1) and v_i = sin((i+1)θ). Then

sin(iθ) + sin((i+2)θ) = 2 cos θ sin((i+1)θ),

and the sine vanishes at both walls, so Av = 2 cos θ v and Pv = Mv. `pathAdj_mulVec` handles the walls, and `stepTransfer_mode` does this for every mode number k. The angles (i+1)θ lie strictly between 0 and π, hence v_i > 0 (`mode_pos`).

Let Pu = μu with u ≠ 0, and choose i where |u_i|/v_i takes its largest value c > 0. Since P has nonnegative entries,

|μ| |u_i| ≤ Σ_j P_ij |u_j| ≤ c Σ_j P_ij v_j = cMv_i = M|u_i|,

so |μ| ≤ M. This is the `calc` block of `abs_eigenvalue_le`. `IsGreatest` then says that M is an eigenvalue and that no real eigenvalue exceeds it.

The condition w ≥ 0 matters here. For L = 2 the eigenvalues are 1+w and 1−w, while the formula gives 1+w, which is the smaller one when w < 0.

With S = Σ_i v_i and m = min_i v_i, the relations P^N v = M^N v and m ≤ v_j ≤ 1 give

S M^N ≤ Z_N ≤ (S/m) M^N.

This is `partitionFunction_bounds`. Taking logarithms and dividing by N removes the constants, so −(T/N) ln(Z_N/(1+2w)^N) → F_L, as `freeEnergy_per_row` states.

For wide channels, let y = π/(2(L+1)) and r = M/(1+2w). From cos 2y = 1 − 2 sin² y,

r = 1 − (4w/(1+2w)) sin² y.

Since sin y / y → 1, L sin y → π/2. Hence r → 1 and L²(1−r) → π²w/(1+2w). The bounds

1 − r ≤ −ln r ≤ (1 − r)/r

squeeze L²(−ln r) to the same limit, and multiplying by T gives `inverse_square_repulsion`. That theorem is stated for w ≥ 0 and any real T.

The sign of the force comes from `freeEnergy_decreases`: for T, w > 0, cos(π/(L+1)) grows with L, so F_L strictly falls whenever the channel widens.

For vicinal surfaces, this is the entropic part of step repulsion in a model where one step with nearest-neighbour kinks wanders between rigid walls, which stand in for its two neighbours, so that the wall distance L+1 corresponds to two terrace widths. Elastic interactions and the fluctuations of neighbouring steps are left out, and the limit of long steps is taken before that of wide channels.
